import Mathlib

/-!
# Electron gas: density of states and exchange energy of one spin

A uniform three-dimensional electron gas at zero temperature occupies a parabolic band of mass mb; hb is ħ. In the unpolarised gas, k is the Fermi wave number, Ef the Fermi energy, dens the electron density and dos the density of states per volume at the Fermi level, counting both spins.

Electrons repel with potential energy Cc/distance. In a plane-wave determinant, the electrons of one spin fill a Fermi sphere of radius r in wave-vector space and have density r³/(6π²). Their exchange energy per volume, exs, is −18π·Cc·(r³/(6π²))²/r² times the integral of j₁(u)²/u from 0 to ∞. This expression and the integral's value 1/4 are taken as premises. Here u is r times the distance between two electrons, and j₀(u) = sin u/u and j₁(u) = sin u/u² − cos u/u are spherical Bessel functions; jb is j₁(u).
-/

open Real

namespace ElectronGasDensityOfStatesAnd

/-- With Ef = hb²k²/(2·mb) and dens = k³/(3π²), the density of states at the Fermi level, dos = mb·k/(π²·hb²), equals 3·dens/(2·Ef). -/
theorem density_of_states_from_density_and_fermi_energy (k mb hb Ef dens dos : ℝ) (hk : 0 < k) (hmb : 0 < mb) (hhb : 0 < hb)
    (eEf : Ef = hb ^ 2 * k ^ 2 / (2 * mb)) (edens : dens = k ^ 3 / (3 * π ^ 2))
    (edos : dos = mb * k / (π ^ 2 * hb ^ 2)) :
    dos = 3 * dens / (2 * Ef) := by
  subst edos edens eEf
  field_simp

/-- For u > 0, the derivative of j₀(u)² + j₁(u)² with respect to u is −4·j₁(u)²/u. -/
theorem deriv_of_sum_of_squared_spherical_bessel_functions (u jb : ℝ) (hu : 0 < u) (ejb : jb = sin u / u ^ 2 - cos u / u) :
    deriv (fun u ↦ (sin u / u) ^ 2 + (sin u / u ^ 2 - cos u / u) ^ 2) u = (-4) * jb ^ 2 / u := by
  subst ejb
  have hder : HasDerivAt (fun u ↦ (sin u / u) ^ 2 + (sin u / u ^ 2 - cos u / u) ^ 2) _ u :=
    (((hasDerivAt_id' _).sin.fun_div (hasDerivAt_id' _) (by positivity)).fun_pow 2).fun_add ((((hasDerivAt_id' _).sin.fun_div ((hasDerivAt_id' _).fun_pow 2) (by positivity)).fun_sub ((hasDerivAt_id' _).cos.fun_div (hasDerivAt_id' _) (by positivity))).fun_pow 2)
  rw [hder.deriv]
  grind

/-- The exchange energy per volume of one spin, given as −18π·Cc·(r³/(6π²))²/r² times 1/4, equals −Cc·r⁴/(8π³), where r is the Fermi wave number of that spin. -/
theorem one_spin_exchange_energy_quartic_in_fermi_radius (r Cc exs : ℝ) (hr : 0 < r) (hCc : 0 < Cc)
    (eexs : exs = (-18) * π * Cc * (r ^ 3 / (6 * π ^ 2)) ^ 2 / r ^ 2 / 4) :
    exs = (-Cc) * r ^ 4 / (8 * π ^ 3) := by
  subst eexs
  field_simp
  ring

end ElectronGasDensityOfStatesAnd
